import Mathlib

/-!
# Two-electron Wigner molecule: relative motion and anharmonic shift of the breathing levels

Two electrons of effective mass mm move in a planar harmonic well of angular frequency ww and repel with energy κ/r at separation r. Along one Cartesian axis, Xc is their centre-of-mass coordinate, xr their coordinate difference, Pc their total momentum and pr half their momentum difference.

The relative potential V = μ·ww²·r²/2 + κ/r, with μ = mm/2, is stationary at r₀. With x = r/r₀, it becomes (κ/r₀)(x²/2 + 1/x). Strong repulsion makes g = ħ/(μ·ww·r₀²) small. In the coordinate y = (x−1)/√g and energy unit ħ·ww, the radial motion is then an oscillator of frequency √3 (the breathing mode), with quantum number n and ground-state variance σ² = 1/(2√3). To order g it is perturbed by −√g·y³ + g·y⁴ and a constant centrifugal term. The oscillator's matrix elements and the perturbation formulas are taken as given.
-/

open Real

namespace TwoElectronWignerMoleculeRelativeMotion

/-- Along one axis, with the momenta treated as real numbers, the kinetic plus confinement energy of the two electrons equals that of a centre-of-mass oscillator of mass 2·mm plus that of a relative oscillator of mass mm/2, both of frequency ww. -/
theorem energy_splits_into_centre_of_mass_and_relative_parts (mm ww pr Pc Xc xr : ℝ) (hmm : 0 < mm) (hww : 0 < ww) :
    ((Pc / 2 + pr) ^ 2 + (Pc / 2 - pr) ^ 2) / (2 * mm) + mm * ww ^ 2 * ((Xc + xr / 2) ^ 2 + (Xc - xr / 2) ^ 2) / 2 = Pc ^ 2 / (4 * mm) + mm * ww ^ 2 * Xc ^ 2 + pr ^ 2 / (2 * (mm / 2)) + mm / 2 * ww ^ 2 * xr ^ 2 / 2 := by
  ring

/-- For a scaled separation x > 0, the scaled relative potential x²/2 + 1/x exceeds its value 3/2 at x = 1 by (x − 1)²(x + 2)/(2x). -/
theorem scaled_potential_above_equilibrium_factorizes (x : ℝ) (hx : 0 < x) :
    x ^ 2 / 2 + 1 / x - 3 / 2 = (x - 1) ^ 2 * (x + 2) / (2 * x) := by
  field_simp
  ring

/-- The second-order perturbation sum of the cubic term for breathing level n, taken over the levels n ± 1 and n ± 3 with prefactor σ⁶/√3 and with the factor g removed, equals −(30n² + 30n + 11)/72. -/
theorem cubic_second_order_sum_closed_form (n : ℝ) :
    (1 / (2 * √3)) ^ 3 / √3 * (9 * n ^ 3 - 9 * (n + 1) ^ 3 + (n * (n - 1) * (n - 2) - (n + 1) * (n + 2) * (n + 3)) / 3) = (-(30 * n ^ 2 + 30 * n + 11)) / 72 := by
  grind

/-- In the order-g shift of breathing level n, the first-order quartic coefficient (2n² + 2n + 1)/4 and the second-order cubic coefficient −(30n² + 30n + 11)/72 add up to (6n² + 6n + 7)/72. -/
theorem quartic_and_cubic_shift_coefficients_sum (n : ℝ) :
    (2 * n ^ 2 + 2 * n + 1) / 4 - (30 * n ^ 2 + 30 * n + 11) / 72 = (6 * n ^ 2 + 6 * n + 7) / 72 := by
  ring

end TwoElectronWignerMoleculeRelativeMotion
